import Mathlib

/-!
# Amorphous content of a powder from X-ray diffraction with an internal standard

A powder with amorphous mass fraction am is mixed with a crystalline standard, which has mass fraction w in the mixture. For kinematic X-ray diffraction from randomly oriented, weakly absorbing, homogeneously mixed grains, Rietveld refinement gives r, the standard's share of the crystalline mass. For a powder with one crystalline phase, sx and ss are the scale factors of that phase and the standard, cx and cs their products of unit-cell mass and volume, and uu = sx·cx/(ss·cs). For weighing, p and q are the masses of standard and powder; for Poisson counting, their mass attenuation coefficients, with yy = w·p/((1−w)·q). Pure standard and undiluted powder would give line counts nus and nux in equal times. With systematic errors, cc is the standard's crystalline fraction, and fx and fs are the recovered fractions of line area for powder and standard.
-/

open Real

namespace AmorphousContentOfAPowderFrom

/-- The standard's share of the crystalline mass, w/(w + (1−w)(1−am)), equals w/(1 − am(1−w)), where am(1−w) is the amorphous fraction of the mixture. -/
theorem standard_share_of_crystalline_mass (w am : ℝ) (hw : 0 < w) (ham : 0 < am) (hne : w + (1 - w) * (1 - am) ≠ 0)
    (hne1 : 1 - am * (1 - w) ≠ 0) :
    w / (w + (1 - w) * (1 - am)) = w / (1 - am * (1 - w)) := by
  ring

/-- When r is the standard's share of the crystalline mass, w/(w + (1−w)(1−am)), the formula (1 − w/r)/(1 − w) returns the powder's amorphous fraction am. -/
theorem internal_standard_formula_recovers_amorphous_fraction (w am : ℝ) (hw : 0 < w) (ham : 0 < am) (hne : 1 - w ≠ 0)
    (hne1 : w / (w + (1 - w) * (1 - am)) ≠ 0) (hne2 : w + (1 - w) * (1 - am) ≠ 0) :
    (1 - w / (w / (w + (1 - w) * (1 - am)))) / (1 - w) = am := by
  field_simp
  ring

/-- With the amorphous fraction A = (1 − w/r)/(1 − w), the powder's crystalline fraction 1 − A equals w(1−r)/((1−w)r). -/
theorem crystalline_fraction_from_refined_share (w r : ℝ) (hw : 0 < w) (hr : 0 < r) (hne : 1 - w ≠ 0) (hne1 : (1 - w) * r ≠ 0) :
    1 - (1 - w / r) / (1 - w) = w * (1 - r) / ((1 - w) * r) := by
  field_simp
  ring

/-- At fixed w, the derivative of the amorphous fraction (1 − w/r)/(1 − w) with respect to the standard's refined share r is w/(r²(1−w)). -/
theorem deriv_amorphous_fraction_wrt_refined_share (w r : ℝ) (hw : 0 < w) (hr : 0 < r) (hne : 1 - w ≠ 0) (hne1 : r ^ 2 * (1 - w) ≠ 0) :
    deriv (fun r ↦ (1 - w / r) / (1 - w)) r = w / (r ^ 2 * (1 - w)) := by
  have hder : HasDerivAt (fun r ↦ (1 - w / r) / (1 - w)) _ r :=
    (((hasDerivAt_const _ w).fun_div (hasDerivAt_id' _) (by positivity)).const_sub 1).div_const (1 - w)
  rw [hder.deriv]
  field_simp
  ring

/-- For the standard's refined share r = 1/(1 + uu), uu times the derivative of r with respect to uu equals −r(1−r). -/
theorem log_deriv_refined_share_wrt_phase_ratio (uu : ℝ) (huu : 0 < uu) :
    uu * deriv (fun uu ↦ 1 / (1 + uu)) uu = (-(1 / (1 + uu))) * (1 - 1 / (1 + uu)) := by
  have hder : HasDerivAt (fun uu ↦ 1 / (1 + uu)) _ uu :=
    (hasDerivAt_const _ 1).fun_div ((hasDerivAt_id' _).const_add 1) (by positivity)
  rw [hder.deriv]
  field_simp
  ring

/-- Let A be the amorphous fraction computed from the refined share r = ss·cs/(ss·cs + sx·cx). Then sx times the partial derivative of A with respect to sx equals −(1 − A). -/
theorem sensitivity_of_amorphous_fraction_to_sample_scale_factor (w sx ss cx cs : ℝ) (hw : 0 < w) (hsx : 0 < sx) (hss : 0 < ss) (hcx : 0 < cx)
    (hcs : 0 < cs) (hne : 1 - w ≠ 0) :
    sx * deriv (fun sx ↦ (1 - w * (ss * cs + sx * cx) / (ss * cs)) / (1 - w)) sx = -(1 - (1 - w * (ss * cs + sx * cx) / (ss * cs)) / (1 - w)) := by
  have hder : HasDerivAt (fun sx ↦ (1 - w * (ss * cs + sx * cx) / (ss * cs)) / (1 - w)) _ sx :=
    ((((((hasDerivAt_id' _).mul_const cx).const_add (ss * cs)).const_mul w).div_const (ss * cs)).const_sub 1).div_const (1 - w)
  rw [hder.deriv]
  field_simp
  ring

/-- Let A be the amorphous fraction computed from the refined share r = ss·cs/(ss·cs + sx·cx). Then ss times the partial derivative of A with respect to ss equals 1 − A. -/
theorem sensitivity_of_amorphous_fraction_to_standard_scale_factor (w sx ss cx cs : ℝ) (hw : 0 < w) (hsx : 0 < sx) (hss : 0 < ss) (hcx : 0 < cx)
    (hcs : 0 < cs) (hne : 1 - w ≠ 0) :
    ss * deriv (fun ss ↦ (1 - w * (ss * cs + sx * cx) / (ss * cs)) / (1 - w)) ss = 1 - (1 - w * (ss * cs + sx * cx) / (ss * cs)) / (1 - w) := by
  have hder : HasDerivAt (fun ss ↦ (1 - w * (ss * cs + sx * cx) / (ss * cs)) / (1 - w)) _ ss :=
    ((((((hasDerivAt_id' _).mul_const cs).add_const (sx * cx)).const_mul w).fun_div ((hasDerivAt_id' _).mul_const cs) (by positivity)).const_sub 1).div_const (1 - w)
  rw [hder.deriv]
  field_simp
  ring

/-- For a mass p of standard and a mass q of powder, so that w = p/(p + q), and with r = 1/(1 + uu), the powder's computed crystalline fraction equals p·uu/q. -/
theorem crystalline_fraction_from_weighed_masses (uu p q : ℝ) (huu : 0 < uu) (hp : 0 < p) (hq : 0 < q) (hne : 1 - p / (p + q) ≠ 0) :
    1 - (1 - p / (p + q) / (1 / (1 + uu))) / (1 - p / (p + q)) = p * uu / q := by
  grind

/-- With mass attenuation coefficients p of the standard, q of the powder and μ = w·p + (1−w)·q of the mixture, take the line counts nus·w·p/μ and nux·(1−w)·q/μ. The sum of their reciprocals, which are their relative Poisson variances, equals 1/nus + 1/nux + 1/(nus·yy) + yy/nux with yy = w·p/((1−w)·q). -/
theorem counting_variance_in_terms_of_attenuation_ratio (w p q nux nus : ℝ) (hw : 0 < w) (hp : 0 < p) (hq : 0 < q) (hnux : 0 < nux)
    (hnus : 0 < nus) (hne : nux * (1 - w) * q ≠ 0) (hne1 : nus * (w * p / ((1 - w) * q)) ≠ 0)
    (hne2 : (1 - w) * q ≠ 0) :
    (w * p + (1 - w) * q) / (nus * w * p) + (w * p + (1 - w) * q) / (nux * (1 - w) * q) = 1 / nus + 1 / nux + 1 / (nus * (w * p / ((1 - w) * q))) + w * p / ((1 - w) * q) / nux := by
  grind

/-- The derivative of the relative counting variance 1/nus + 1/nux + 1/(nus·yy) + yy/nux with respect to yy is 1/nux − 1/(nus·yy²). -/
theorem deriv_counting_variance_wrt_attenuation_ratio (yy nux nus : ℝ) (hyy : 0 < yy) (hnux : 0 < nux) (hnus : 0 < nus) :
    deriv (fun yy ↦ 1 / nus + 1 / nux + 1 / (nus * yy) + yy / nux) yy = 1 / nux - 1 / (nus * yy ^ 2) := by
  have hder : HasDerivAt (fun yy ↦ 1 / nus + 1 / nux + 1 / (nus * yy) + yy / nux) _ yy :=
    (((hasDerivAt_const _ 1).fun_div ((hasDerivAt_id' _).const_mul nus) (by positivity)).const_add (1 / nus + 1 / nux)).fun_add ((hasDerivAt_id' _).div_const nux)
  rw [hder.deriv]
  field_simp
  ring

/-- Let A′ be the apparent amorphous fraction computed from the biased share r = fs·cc·w/(fs·cc·w + fx(1−w)(1−am)). Then 1 − (cc·fs/fx)(1 − A′) equals the true amorphous fraction am. -/
theorem correction_for_standard_crystallinity_and_lost_line_area (w am fx fs cc : ℝ) (hw : 0 < w) (ham : 0 < am) (hfx : 0 < fx) (hfs : 0 < fs)
    (hcc : 0 < cc) (hne : 1 - w ≠ 0)
    (hne1 : fs * cc * w / (fs * cc * w + fx * (1 - w) * (1 - am)) ≠ 0)
    (hne2 : fs * cc * w + fx * (1 - w) * (1 - am) ≠ 0) :
    1 - cc * fs / fx * (1 - (1 - w / (fs * cc * w / (fs * cc * w + fx * (1 - w) * (1 - am)))) / (1 - w)) = am := by
  field_simp
  ring

end AmorphousContentOfAPowderFrom
